import Mathlib

/-!
# The higher-level correction of G1 and G2 theory in reactions of methane and silane

G1 and G2 theory add to each species' raw electronic energy the higher-level correction −a·nβ − b·nα, where nα ≥ nβ count valence electrons of each spin. The positive parameters a and b are the same for atoms and molecules. With nv valence electrons, uu of them unpaired, nα = (nv + uu)/2 and nβ = (nv − uu)/2. Hydrogen brings one valence electron; X (carbon or silicon) brings four.

A reaction's correction is products minus reactants; dnb and dnv are its changes in nβ and nv. The species' corrections are hH (H atom), hH2 (singlet H₂), hM (singlet XH₄), hR (doublet XH₃), hY1 and hY3 (singlet and triplet XH₂), and hX1, hX3, hX5 (singlet, triplet, quintet X). Ds is the correction for XH₄ → X(triplet) + 4 H, d a common increase of both parameters, and k the number of closed core pairs of X.
-/

open Real

namespace TheHigherLevelCorrectionOfG

/-- Writing the change in α electrons as dnv − dnb, the correction to a reaction energy equals −(a − b)·dnb − b·dnv. -/
theorem reaction_correction_from_beta_and_valence_changes (a b dnb dnv : ℝ) (ha : 0 < a) (hb : 0 < b) :
    (-a) * dnb - b * (dnv - dnb) = (-(a - b)) * dnb - b * dnv := by
  ring

/-- With the change in the number of valence electrons (written nv here) held fixed, the derivative of a reaction's correction with respect to dnb is −(a − b). -/
theorem reaction_correction_slope_in_beta_change (a b nv dnb : ℝ) (ha : 0 < a) (hb : 0 < b) :
    deriv (fun dnb ↦ (-a) * dnb - b * (nv - dnb)) dnb = -(a - b) := by
  have hder : HasDerivAt (fun dnb ↦ (-a) * dnb - b * (nv - dnb)) _ dnb :=
    ((hasDerivAt_id' _).const_mul (-a)).fun_sub (((hasDerivAt_id' _).const_sub nv).const_mul b)
  rw [hder.deriv]
  ring

/-- At a fixed number nv of valence electrons, the derivative of a species' correction with respect to the number uu of unpaired electrons is (a − b)/2. -/
theorem correction_slope_in_unpaired_electrons (a b nv uu : ℝ) (ha : 0 < a) (hb : 0 < b) :
    deriv (fun uu ↦ (-a) * (nv - uu) / 2 - b * (nv + uu) / 2) uu = (a - b) / 2 := by
  have hder : HasDerivAt (fun uu ↦ (-a) * (nv - uu) / 2 - b * (nv + uu) / 2) _ uu :=
    ((((hasDerivAt_id' _).const_sub nv).const_mul (-a)).div_const 2).fun_sub ((((hasDerivAt_id' _).const_add nv).const_mul b).div_const 2)
  rw [hder.deriv]
  ring

/-- The correction to the atomisation energy for XH₄ → X(triplet) + 4 H is 3(a − b). -/
theorem atomisation_correction_to_triplet_atom (a b hH hM hX3 Ds : ℝ) (ha : 0 < a) (hb : 0 < b)
    (ehH : hH = (-a) * (1 - 1) / 2 - b * (1 + 1) / 2)
    (ehM : hM = (-a) * (8 - 0) / 2 - b * (8 + 0) / 2)
    (ehX3 : hX3 = (-a) * (4 - 2) / 2 - b * (4 + 2) / 2) (eDs : Ds = hX3 + 4 * hH - hM) :
    Ds = 3 * (a - b) := by
  subst eDs ehX3 ehM ehH
  ring

/-- When a and b are both raised by d, the correction for XH₄ → X(triplet) + 4 H is still 3(a − b). -/
theorem atomisation_correction_unchanged_by_common_parameter_shift (a b d : ℝ) (ha : 0 < a) (hb : 0 < b) (hd : 0 < d) :
    (-(a + d)) * (4 - 2) / 2 - (b + d) * (4 + 2) / 2 + 4 * ((-(a + d)) * (1 - 1) / 2 - (b + d) * (1 + 1) / 2) - ((-(a + d)) * (8 - 0) / 2 - (b + d) * (8 + 0) / 2) = 3 * (a - b) := by
  ring

/-- When k closed core pairs are counted in both XH₄ and the triplet atom X, at fixed a and b, the correction to the atomisation energy is still 3(a − b). -/
theorem atomisation_correction_unchanged_by_counting_core_pairs (a b k hH : ℝ) (ha : 0 < a) (hb : 0 < b) (hk : 0 < k)
    (ehH : hH = (-a) * (1 - 1) / 2 - b * (1 + 1) / 2) :
    (-a) * (1 + k) - b * (3 + k) + 4 * hH - ((-a) * (4 + k) - b * (4 + k)) = 3 * (a - b) := by
  subst ehH
  ring

/-- The correction for XH₄ → X(quintet) + 4 H is 4(a − b). -/
theorem atomisation_correction_to_quintet_atom (a b hH hM hX5 : ℝ) (ha : 0 < a) (hb : 0 < b)
    (ehH : hH = (-a) * (1 - 1) / 2 - b * (1 + 1) / 2)
    (ehM : hM = (-a) * (8 - 0) / 2 - b * (8 + 0) / 2)
    (ehX5 : hX5 = (-a) * (4 - 4) / 2 - b * (4 + 4) / 2) :
    hX5 + 4 * hH - hM = 4 * (a - b) := by
  subst ehX5 ehM ehH
  ring

/-- The correction for XH₄ → X(singlet) + 4 H is 2(a − b). -/
theorem atomisation_correction_to_singlet_atom (a b hH hM hX1 : ℝ) (ha : 0 < a) (hb : 0 < b)
    (ehH : hH = (-a) * (1 - 1) / 2 - b * (1 + 1) / 2)
    (ehM : hM = (-a) * (8 - 0) / 2 - b * (8 + 0) / 2)
    (ehX1 : hX1 = (-a) * (4 - 0) / 2 - b * (4 + 0) / 2) :
    hX1 + 4 * hH - hM = 2 * (a - b) := by
  subst ehX1 ehM ehH
  ring

/-- The correction of triplet XH₂ minus that of singlet XH₂ is a − b. -/
theorem xh2_triplet_minus_singlet_correction (a b hY1 hY3 : ℝ) (ha : 0 < a) (hb : 0 < b)
    (ehY1 : hY1 = (-a) * (6 - 0) / 2 - b * (6 + 0) / 2)
    (ehY3 : hY3 = (-a) * (6 - 2) / 2 - b * (6 + 2) / 2) :
    hY3 - hY1 = a - b := by
  subst ehY3 ehY1
  ring

/-- The correction for H₂ → 2 H, which breaks one electron pair, is a − b. -/
theorem h2_dissociation_correction (a b hH hH2 : ℝ) (ha : 0 < a) (hb : 0 < b)
    (ehH : hH = (-a) * (1 - 1) / 2 - b * (1 + 1) / 2)
    (ehH2 : hH2 = (-a) * (2 - 0) / 2 - b * (2 + 0) / 2) :
    2 * hH - hH2 = a - b := by
  subst ehH2 ehH
  ring

/-- In the reaction XH₄ + 2 H → X(triplet) + 3 H₂, products and reactants carry the same total correction. -/
theorem correction_cancels_in_xh4_plus_two_h_to_triplet_atom (a b hH hH2 hM hX3 : ℝ) (ha : 0 < a) (hb : 0 < b)
    (ehH : hH = (-a) * (1 - 1) / 2 - b * (1 + 1) / 2)
    (ehH2 : hH2 = (-a) * (2 - 0) / 2 - b * (2 + 0) / 2)
    (ehM : hM = (-a) * (8 - 0) / 2 - b * (8 + 0) / 2)
    (ehX3 : hX3 = (-a) * (4 - 2) / 2 - b * (4 + 2) / 2) :
    hX3 + 3 * hH2 = hM + 2 * hH := by
  subst ehX3 ehM ehH2 ehH
  ring

/-- In the hydrogen abstraction XH₄ + H → XH₃ + H₂, products and reactants carry the same total correction. -/
theorem correction_cancels_in_hydrogen_abstraction (a b hH hH2 hM hR : ℝ) (ha : 0 < a) (hb : 0 < b)
    (ehH : hH = (-a) * (1 - 1) / 2 - b * (1 + 1) / 2)
    (ehH2 : hH2 = (-a) * (2 - 0) / 2 - b * (2 + 0) / 2)
    (ehM : hM = (-a) * (8 - 0) / 2 - b * (8 + 0) / 2)
    (ehR : hR = (-a) * (7 - 1) / 2 - b * (7 + 1) / 2) :
    hR + hH2 = hM + hH := by
  subst ehR ehM ehH2 ehH
  ring

end TheHigherLevelCorrectionOfG
